import Mathlib

/-!
# Defocus and spherical aberration from a focus offset at high numerical aperture

A focus offset z in a homogeneous, lossless medium of index n gives monochromatic light the path error W = nz[1 − √(1 − uq·ρ²)] at normalised pupil radius ρ. Here uq = (NA/n)² = sin²θ, where NA < n is the numerical aperture and θ the marginal ray angle. Further, q = tan²(θ/2), w = cos θ and x = 2ρ² − 1, so uq = 4q/(1+q)² and q = (1−w)/(1+w).

Expanding W in Legendre polynomials of x gives the fringe Zernike coefficients of defocus, Z₄ = nz·q(1 − q²/5)/(1+q), and primary spherical aberration, Z₉ = nz·q²(1/3 − q²/7)/(1+q); these closed forms are taken as given. The symbol f2 is Z₉/(nz) in terms of q; f1c and f2c are Z₄/(nz) and Z₉/(nz) in terms of w. G2 is the ratio of Z₉ to its leading small-aperture term nz·uq²/48.
-/

open Real

namespace DefocusAndSphericalAberrationFromA

/-- For q > 0 and uq = 4q/(1+q)², the radicand of the path error, 1 − uq·ρ² with ρ² = (1+x)/2, equals (1 − 2qx + q²)/(1+q)². -/
theorem path_error_radicand_in_legendre_form (q x uq : ℝ) (hq : 0 < q) (euq : uq = 4 * q / (1 + q) ^ 2) :
    1 - uq * (1 + x) / 2 = (1 - 2 * q * x + q ^ 2) / (1 + q) ^ 2 := by
  subst euq
  field_simp
  ring

/-- For q > 0, the closed form f2 of Z₉/(nz) divided by its leading small-aperture term uq²/48 equals the correction factor G2 = (1+q)³(1 − 3q²/7). -/
theorem spherical_aberration_ratio_to_leading_term (q G2 f2 uq : ℝ) (hq : 0 < q) (eG2 : G2 = (1 + q) ^ 3 * (1 - 3 * q ^ 2 / 7))
    (ef2 : f2 = q ^ 2 * (1 / 3 - q ^ 2 / 7) / (1 + q)) (euq : uq = 4 * q / (1 + q) ^ 2) :
    48 * f2 / uq ^ 2 = G2 := by
  subst euq ef2 eG2
  field_simp
  ring

/-- Substituting q = (1−w)/(1+w), with marginal ray cosine w > 0, into the closed form of the defocus coefficient gives Z₄/(nz) = 2(1−w)(1 + 3w + w²)/(5(1+w)²). -/
theorem defocus_coefficient_in_marginal_cosine (w f1c : ℝ) (hw : 0 < w) (hne : 1 + (1 - w) / (1 + w) ≠ 0)
    (ef1c : f1c = 2 * (1 - w) * (1 + 3 * w + w ^ 2) / (5 * (1 + w) ^ 2)) :
    (1 - w) / (1 + w) * (1 - ((1 - w) / (1 + w)) ^ 2 / 5) / (1 + (1 - w) / (1 + w)) = f1c := by
  subst ef1c
  field_simp
  ring

/-- Substituting q = (1−w)/(1+w), with marginal ray cosine w > 0, into the closed form of the primary spherical aberration coefficient gives Z₉/(nz) = 2(1−w)²(1 + 5w + w²)/(21(1+w)³). -/
theorem spherical_aberration_coefficient_in_marginal_cosine (w f2c : ℝ) (hw : 0 < w) (hne : 1 + (1 - w) / (1 + w) ≠ 0)
    (ef2c : f2c = 2 * (1 - w) ^ 2 * (1 + 5 * w + w ^ 2) / (21 * (1 + w) ^ 3)) :
    ((1 - w) / (1 + w)) ^ 2 * (1 / 3 - ((1 - w) / (1 + w)) ^ 2 / 7) / (1 + (1 - w) / (1 + w)) = f2c := by
  subst ef2c
  field_simp
  ring

end DefocusAndSphericalAberrationFromA
